import Mathlib

/-!
# Minimum silicon solubility in a halogen–hydrogen gas, and silicon transport

Solid silicon is in equilibrium with an ideal gas of H₂, HX, SiX₄ and SiX₂ (X a halogen). Reducing SiX₄ and SiX₂ by hydrogen to silicon and HX has temperature-independent standard molar enthalpies a>0 and −b<0 and entropies s4 and s2. Rg is the gas constant, ps the standard pressure; xs and qx denote the HX pressure, hs and qh the H₂ pressure. With these two fixed, the halide pressures at temperature T are q4 = A4·exp(a/(Rg·T)) and q2 = A2·exp(−b/(Rg·T)), with constant A4, A2; the solubility q4+q2 is least at temperature Tsym, provided Tsym>0. D4 and D2 are the halides' diffusion coefficients; T0+gr·ell is the temperature at position ell. For a gas parcel exchanging only silicon at constant total pressure Psum, the quantity Phis is positive where heating deposits silicon; cs = 4/qx + 1/qh and msym = 1/q4 − 1/Psum.
-/

open Real

namespace MinimumSiliconSolubilityInAHalogen

/-- For Tsym = (a + b)/(s4 − s2 + Rg·ln(b·hs·ps/(a·xs²))), with all parameters positive (including s4 and s2) and a nonzero denominator, the derivative of Tsym with respect to the logarithm of the H₂ pressure, hs·∂Tsym/∂hs, equals −Rg·Tsym²/(a + b). -/
theorem minimum_temperature_sensitivity_to_hydrogen_pressure (a b Rg xs hs ps s4 s2 Tsym : ℝ) (ha : 0 < a) (hb : 0 < b) (hRg : 0 < Rg) (hxs : 0 < xs)
    (hhs : 0 < hs) (hps : 0 < ps) (hs4 : 0 < s4) (hs2 : 0 < s2)
    (hne : s4 - s2 + Rg * log (b * hs * ps / (a * xs ^ 2)) ≠ 0)
    (eTsym : Tsym = (a + b) / (s4 - s2 + Rg * log (b * hs * ps / (a * xs ^ 2)))) :
    hs * deriv (fun hs ↦ (a + b) / (s4 - s2 + Rg * log (b * hs * ps / (a * xs ^ 2)))) hs = (-Rg) * Tsym ^ 2 / (a + b) := by
  subst eTsym
  have hder : HasDerivAt (fun hs ↦ (a + b) / (s4 - s2 + Rg * log (b * hs * ps / (a * xs ^ 2)))) _ hs :=
    (hasDerivAt_const _ (a + b)).fun_div (((((((hasDerivAt_id' _).const_mul b).mul_const ps).div_const (a * xs ^ 2)).log (by positivity)).const_mul Rg).const_add (s4 - s2)) hne
  rw [hder.deriv]
  field_simp
  ring

/-- In the temperature profile T0 + gr·ell with gr > 0 and constant diffusion coefficients, the silicon flux at ell = 0, taken as −1/(Rg·T0) times the derivative of D4·q4 + D2·q2 with respect to ell, equals (D4·a·q4 − D2·b·q2)·gr/(Rg²·T0³), with the halide pressures q4 and q2 evaluated at T0. -/
theorem silicon_diffusion_flux_in_temperature_gradient (a b A4 A2 Rg T0 D4 D2 gr : ℝ) (ha : 0 < a) (hb : 0 < b) (hA4 : 0 < A4) (hA2 : 0 < A2)
    (hRg : 0 < Rg) (hT0 : 0 < T0) (hD4 : 0 < D4) (hD2 : 0 < D2) (hgr : 0 < gr)
    (hne : Rg * (T0 + gr * 0) ≠ 0) :
    (-deriv (fun ell ↦ D4 * A4 * exp (a / (Rg * (T0 + gr * ell))) + D2 * A2 * exp ((-b) / (Rg * (T0 + gr * ell)))) 0) / (Rg * T0) = (D4 * a * A4 * exp (a / (Rg * T0)) - D2 * b * A2 * exp ((-b) / (Rg * T0))) * gr / (Rg ^ 2 * T0 ^ 3) := by
  have hder : HasDerivAt (fun ell ↦ D4 * A4 * exp (a / (Rg * (T0 + gr * ell))) + D2 * A2 * exp ((-b) / (Rg * (T0 + gr * ell)))) _ 0 :=
    (((hasDerivAt_const _ a).fun_div ((((hasDerivAt_id' _).const_mul gr).const_add T0).const_mul Rg) (by positivity)).exp.const_mul (D4 * A4)).fun_add (((hasDerivAt_const _ (-b)).fun_div ((((hasDerivAt_id' _).const_mul gr).const_add T0).const_mul Rg) (by positivity)).exp.const_mul (D2 * A2))
  rw [hder.deriv]
  field_simp
  ring

/-- With Psum the sum of the four partial pressures, the parcel's quantity Phis = a·(1/q2 − cs) − b·(msym + 2·cs), multiplied by both halide pressures, equals a·q4·(1 − ε₂) − b·q2·(1 + ε₄), where ε₂ = cs·q2 and ε₄ = (2·cs − 1/Psum)·q4. -/
theorem parcel_deposition_factor_as_weighted_halide_pressures (a b q4 q2 qx qh cs Psum msym Phis : ℝ) (ha : 0 < a) (hb : 0 < b) (hq4 : 0 < q4)
    (hq2 : 0 < q2) (hqx : 0 < qx) (hqh : 0 < qh) (ecs : cs = 4 / qx + 1 / qh)
    (ePsum : Psum = q4 + q2 + qx + qh) (emsym : msym = 1 / q4 - 1 / Psum)
    (ePhis : Phis = a * (1 / q2 - cs) - b * (msym + 2 * cs)) :
    q4 * q2 * Phis = a * q4 * (1 - cs * q2) - b * q2 * (1 + (2 * cs - 1 / Psum) * q4) := by
  subst ePhis emsym ePsum ecs
  field_simp
  ring

end MinimumSiliconSolubilityInAHalogen
